import Mathlib

/-!
# Steady flux of an ammonia-derived nitridant through SiO₂ to the silicon interface

A nitriding species from ammonia diffuses through a planar SiO₂ film from the gas surface (x = 0) to the silicon interface (x = Ls). Its diffusivity is Ds, the oxide captures it with first-order rate constant κ, its surface density is held at Cz, and the interface consumes it at ks times the local density. All coefficients are positive constants.

The capture length is ls = √(Ds/κ); us = Ls/ls, bs = ks·ls/Ds, and Dx = cosh(us) + bs·sinh(us). The steady density profile is C(x) = Cz·[cosh((Ls−x)/ls) + bs·sinh((Ls−x)/ls)]/Dx, with flux −Ds·C′(x) toward the silicon. Jsx is the steady flux entering the film, Jbx the whole film's capture rate per unit area, and Jx = ks·Cz/Dx the interface flux. These closed forms are taken as given. Finally, th is the dimensionless wavenumber of a transient mode sin(th·x/Ls).
-/

open Real

namespace SteadyFluxOfAnAmmoniaDerived

/-- At the gas surface x = 0, the steady profile equals the imposed density Cz. -/
theorem steady_profile_meets_surface_condition (Ls ls Ds ks Cz : ℝ) (hLs : 0 < Ls) (hls : 0 < ls) (hDs : 0 < Ds) (hks : 0 < ks)
    (hCz : 0 < Cz) :
    Cz * (cosh ((Ls - 0) / ls) + ks * ls / Ds * sinh ((Ls - 0) / ls)) / (cosh (Ls / ls) + ks * ls / Ds * sinh (Ls / ls)) = Cz := by
  field_simp
  ring

/-- For the steady profile, the diffusive flux arriving at the silicon equals the interface reaction rate: −Ds·C′(Ls) = ks·C(Ls). -/
theorem steady_profile_meets_interface_condition (Ls ls Ds ks Cz : ℝ) (hLs : 0 < Ls) (hls : 0 < ls) (hDs : 0 < Ds) (hks : 0 < ks)
    (hCz : 0 < Cz) :
    (-Ds) * deriv (fun x ↦ Cz * (cosh ((Ls - x) / ls) + ks * ls / Ds * sinh ((Ls - x) / ls)) / (cosh (Ls / ls) + ks * ls / Ds * sinh (Ls / ls))) Ls = ks * (Cz * (cosh ((Ls - Ls) / ls) + ks * ls / Ds * sinh ((Ls - Ls) / ls)) / (cosh (Ls / ls) + ks * ls / Ds * sinh (Ls / ls))) := by
  have hder : HasDerivAt (fun x ↦ Cz * (cosh ((Ls - x) / ls) + ks * ls / Ds * sinh ((Ls - x) / ls)) / (cosh (Ls / ls) + ks * ls / Ds * sinh (Ls / ls))) _ Ls :=
    (((((hasDerivAt_id' _).const_sub Ls).div_const ls).cosh.fun_add ((((hasDerivAt_id' _).const_sub Ls).div_const ls).sinh.const_mul (ks * ls / Ds))).const_mul Cz).div_const (cosh (Ls / ls) + ks * ls / Ds * sinh (Ls / ls))
  rw [hder.deriv]
  simp only [Real.sinh_eq, Real.cosh_eq, Real.tanh_eq_sinh_div_cosh]
  field_simp
  ring

/-- The diffusive flux −Ds·C′(0) of the steady profile at the gas surface equals Jsx = (Ds·Cz/ls)·(sinh(us) + bs·cosh(us))/Dx. -/
theorem entering_flux_of_steady_profile (Ls ls Ds ks Cz bs us Dx Jsx : ℝ) (hLs : 0 < Ls) (hls : 0 < ls) (hDs : 0 < Ds)
    (hks : 0 < ks) (hCz : 0 < Cz) (ebs : bs = ks * ls / Ds) (eus : us = Ls / ls)
    (eDx : Dx = cosh us + bs * sinh us)
    (eJsx : Jsx = Ds * Cz / ls * (sinh us + bs * cosh us) / Dx) :
    (-Ds) * deriv (fun x ↦ Cz * (cosh ((Ls - x) / ls) + ks * ls / Ds * sinh ((Ls - x) / ls)) / (cosh (Ls / ls) + ks * ls / Ds * sinh (Ls / ls))) 0 = Jsx := by
  subst eJsx eDx eus ebs
  have hder : HasDerivAt (fun x ↦ Cz * (cosh ((Ls - x) / ls) + ks * ls / Ds * sinh ((Ls - x) / ls)) / (cosh (Ls / ls) + ks * ls / Ds * sinh (Ls / ls))) _ 0 :=
    (((((hasDerivAt_id' _).const_sub Ls).div_const ls).cosh.fun_add ((((hasDerivAt_id' _).const_sub Ls).div_const ls).sinh.const_mul (ks * ls / Ds))).const_mul Cz).div_const (cosh (Ls / ls) + ks * ls / Ds * sinh (Ls / ls))
  rw [hder.deriv]
  ring

/-- The entering flux Jsx minus the bulk capture rate, given as Jbx = (Ds·Cz/ls)·(sinh(us) + bs·(cosh(us) − 1))/Dx, equals the interface flux Jx. -/
theorem entering_flux_minus_capture_eq_interface_flux (Ls ls Ds ks Cz bs us Dx Jbx Jsx Jx : ℝ) (hLs : 0 < Ls) (hls : 0 < ls) (hDs : 0 < Ds)
    (hks : 0 < ks) (hCz : 0 < Cz) (ebs : bs = ks * ls / Ds) (eus : us = Ls / ls)
    (eDx : Dx = cosh us + bs * sinh us)
    (eJbx : Jbx = Ds * Cz / ls * (sinh us + bs * (cosh us - 1)) / Dx)
    (eJsx : Jsx = Ds * Cz / ls * (sinh us + bs * cosh us) / Dx)
    (eJx : Jx = ks * Cz / (cosh (Ls / ls) + ks * ls / Ds * sinh (Ls / ls))) :
    Jsx - Jbx = Jx := by
  subst eJx eJsx eJbx eDx eus ebs
  field_simp
  ring

/-- The fraction Jx/Jsx of the entering flux that reaches the interface is 1/(cosh(us) + sinh(us)/bs). -/
theorem fraction_of_entering_flux_reaching_interface (Ls ls Ds ks Cz bs us Dx Jsx Jx : ℝ) (hLs : 0 < Ls) (hls : 0 < ls) (hDs : 0 < Ds)
    (hks : 0 < ks) (hCz : 0 < Cz) (ebs : bs = ks * ls / Ds) (eus : us = Ls / ls)
    (eDx : Dx = cosh us + bs * sinh us)
    (eJsx : Jsx = Ds * Cz / ls * (sinh us + bs * cosh us) / Dx)
    (eJx : Jx = ks * Cz / (cosh (Ls / ls) + ks * ls / Ds * sinh (Ls / ls))) :
    Jx / Jsx = 1 / (cosh us + sinh us / bs) := by
  subst eJx eJsx eDx eus ebs
  field_simp
  ring

/-- The total resistance Cz/Jx is the reaction resistance 1/ks multiplied by cosh(us), plus the diffusion resistance Ls/Ds multiplied by sinh(us)/us. -/
theorem reaction_and_diffusion_resistances_in_series (Ls ls Ds ks Cz Jx us : ℝ) (hLs : 0 < Ls) (hls : 0 < ls) (hDs : 0 < Ds) (hks : 0 < ks)
    (hCz : 0 < Cz) (eJx : Jx = ks * Cz / (cosh (Ls / ls) + ks * ls / Ds * sinh (Ls / ls)))
    (eus : us = Ls / ls) :
    Cz / Jx = cosh us / ks + Ls / Ds * sinh us / us := by
  subst eus eJx
  field_simp

/-- At fixed Ls, ls, Ds and Cz, the logarithmic sensitivity (ks/Jx)·∂Jx/∂ks of the interface flux to the interface rate constant equals 1/(1 + bs·tanh(us)). -/
theorem log_sensitivity_of_interface_flux_to_rate_constant (Ls ls Ds ks Cz Jx bs us : ℝ) (hLs : 0 < Ls) (hls : 0 < ls) (hDs : 0 < Ds) (hks : 0 < ks)
    (hCz : 0 < Cz) (eJx : Jx = ks * Cz / (cosh (Ls / ls) + ks * ls / Ds * sinh (Ls / ls)))
    (ebs : bs = ks * ls / Ds) (eus : us = Ls / ls) :
    ks * deriv (fun ks ↦ ks * Cz / (cosh (Ls / ls) + ks * ls / Ds * sinh (Ls / ls))) ks / Jx = 1 / (1 + bs * tanh us) := by
  subst eus ebs eJx
  have hder : HasDerivAt (fun ks ↦ ks * Cz / (cosh (Ls / ls) + ks * ls / Ds * sinh (Ls / ls))) _ ks :=
    ((hasDerivAt_id' _).mul_const Cz).fun_div (((((hasDerivAt_id' _).mul_const ls).div_const Ds).mul_const (sinh (Ls / ls))).const_add (cosh (Ls / ls))) (by positivity)
  rw [hder.deriv]
  simp only [Real.sinh_eq, Real.cosh_eq, Real.tanh_eq_sinh_div_cosh]
  field_simp
  ring

/-- For the mode f(x) = sin(th·x/Ls), the expression Ds·f′(Ls) + ks·f(Ls), which the interface condition requires to vanish, equals (Ds/Ls)·(th·cos(th) + bs·us·sin(th)). -/
theorem interface_condition_residual_of_sine_mode (Ls ls Ds ks th bs us : ℝ) (hLs : 0 < Ls) (hls : 0 < ls) (hDs : 0 < Ds) (hks : 0 < ks)
    (hth : 0 < th) (ebs : bs = ks * ls / Ds) (eus : us = Ls / ls) :
    Ds * deriv (fun x ↦ sin (th * x / Ls)) Ls + ks * sin (th * Ls / Ls) = Ds / Ls * (th * cos th + bs * us * sin th) := by
  subst eus ebs
  have hder : HasDerivAt (fun x ↦ sin (th * x / Ls)) _ Ls :=
    (((hasDerivAt_id' _).const_mul th).div_const Ls).sin
  rw [hder.deriv]
  field_simp

end SteadyFluxOfAnAmmoniaDerived
